import Mathlib

/-!
# First correction for charge transport in a catalytic film reducing CO₂

A catalytic film of thickness L on an electrode reduces CO₂ at the rate k·p·s, where p and s are the concentrations of reduced sites and CO₂. In the steady state on the current plateau, all sites at the electrode are reduced. Charge transport is fast but finite, and is treated to first order in ε = k·s(L)·L²/D_E, with D_E the diffusion coefficient of charge.

The distance from the electrode divided by L is y, and lam = L·√(k·C_P/D_S), with C_P the total site concentration and D_S the diffusion coefficient of CO₂ in the film. For unlimited charge transport, j0s is the plateau current density and X its value without the transport limit in solution. The limiting current density for CO₂ transport in solution is a, and u stands for 1/a. The first correction enters 1/j, the reciprocal plateau current density, as q/(1 + X·u).
-/

open Real

namespace FirstCorrectionForChargeTransportIn

/-- The CO₂ profile for unlimited charge transport, cosh(lam·y)/cosh(lam), has the slope lam·tanh(lam) at the solution side of the film, y = 1. -/
theorem zeroth_order_co2_gradient_at_solution_side (lam : ℝ) (hlam : 0 < lam) :
    deriv (fun y ↦ cosh (lam * y) / cosh lam) 1 = lam * tanh lam := by
  have hder : HasDerivAt (fun y ↦ cosh (lam * y) / cosh lam) _ 1 :=
    ((hasDerivAt_id' _).const_mul lam).cosh.div_const (cosh lam)
  rw [hder.deriv]
  rw [Real.tanh_eq_sinh_div_cosh]
  field_simp

/-- The coefficient of ε in the reduced fraction of sites is zero at the electrode, y = 0. -/
theorem reduced_site_correction_zero_at_electrode (lam : ℝ) (hlam : 0 < lam) :
    (cosh (lam * 0) - 1 - lam * 0 * sinh lam) / (lam ^ 2 * cosh lam) = 0 := by
  norm_num

/-- The coefficient of ε in the reduced fraction of sites has zero slope in y at the solution side of the film, y = 1. -/
theorem reduced_site_correction_flat_at_solution_side (lam : ℝ) (hlam : 0 < lam) :
    deriv (fun y ↦ (cosh (lam * y) - 1 - lam * y * sinh lam) / (lam ^ 2 * cosh lam)) 1 = 0 := by
  have hder : HasDerivAt (fun y ↦ (cosh (lam * y) - 1 - lam * y * sinh lam) / (lam ^ 2 * cosh lam)) _ 1 :=
    ((((hasDerivAt_id' _).const_mul lam).cosh.sub_const 1).fun_sub (((hasDerivAt_id' _).const_mul lam).mul_const (sinh lam))).div_const (lam ^ 2 * cosh lam)
  rw [hder.deriv]
  ring

/-- If j0s = X·a/(X + a), then 1 − j0s/a equals 1/(1 + X/a). -/
theorem one_sub_current_ratio_eq (X a j0s : ℝ) (hX : 0 < X) (ha : 0 < a) (ej0s : j0s = X * a / (X + a)) :
    1 - j0s / a = 1 / (1 + X / a) := by
  subst ej0s
  field_simp
  ring

/-- The corrected Koutecky–Levich expression u + 1/X + q/(1 + X·u), as a function of u, has the slope 1 − q·X at u = 0. -/
theorem corrected_koutecky_levich_slope_at_zero (X q : ℝ) (hX : 0 < X) (hq : 0 < q) (hne : 1 + X * 0 ≠ 0) :
    deriv (fun u ↦ u + 1 / X + q / (1 + X * u)) 0 = 1 - q * X := by
  have hder : HasDerivAt (fun u ↦ u + 1 / X + q / (1 + X * u)) _ 0 :=
    ((hasDerivAt_id' _).add_const (1 / X)).fun_add ((hasDerivAt_const _ q).fun_div (((hasDerivAt_id' _).const_mul X).const_add 1) (by positivity))
  rw [hder.deriv]
  ring

end FirstCorrectionForChargeTransportIn
